import Mathlib

/-!
# Adhesion energy of a thin strip on dimples

A thin elastic strip, flat when unloaded, rests on parallel rows of rigid dimples and adheres to the rigid surface below in a flat patch between two rows. Slopes are small, there is no axial force or external load, and the slope is zero at the patch edge and at each row. The symbol l is the horizontal distance from the patch edge to the nearest dimple row, and hh is the dimple height. At distance x from the patch edge, the strip has the height hh·(3x²/l² − 2x³/l³) above the surface. EE is the strip's modulus for bending, at zero strain across the width, and tt is its thickness. Wf is the adhesion energy per unit area, given by Wf = 3·EE·tt³·hh²/(2·l⁴) when l has its equilibrium value.
-/

open Real

namespace AdhesionEnergyOfAThinStrip

/-- At x = l, the formula for the strip's shape gives the dimple height hh. -/
theorem strip_height_at_dimple_row (l hh : ℝ) (hl : 0 < l) (hhh : 0 < hh) :
    hh * (3 * l ^ 2 / l ^ 2 - 2 * l ^ 3 / l ^ 3) = hh := by
  field_simp
  ring

/-- The derivative of Wf with respect to the thickness tt, multiplied by tt/Wf, is 3 when EE, hh and l are held fixed. -/
theorem adhesion_energy_relative_sensitivity_to_thickness (l hh EE tt Wf : ℝ) (hl : 0 < l) (hhh : 0 < hh) (hEE : 0 < EE) (htt : 0 < tt)
    (eWf : Wf = 3 * EE * tt ^ 3 * hh ^ 2 / (2 * l ^ 4)) :
    tt * deriv (fun tt ↦ 3 * EE * tt ^ 3 * hh ^ 2 / (2 * l ^ 4)) tt / Wf = 3 := by
  subst eWf
  have hder : HasDerivAt (fun tt ↦ 3 * EE * tt ^ 3 * hh ^ 2 / (2 * l ^ 4)) _ tt :=
    ((((hasDerivAt_id' _).fun_pow 3).const_mul (3 * EE)).mul_const (hh ^ 2)).div_const (2 * l ^ 4)
  rw [hder.deriv]
  field_simp
  ring

/-- The derivative of the formula for Wf with respect to the distance l, multiplied by l/Wf, is −4 when EE, tt and hh are held fixed. -/
theorem adhesion_energy_relative_sensitivity_to_distance (l hh EE tt Wf : ℝ) (hl : 0 < l) (hhh : 0 < hh) (hEE : 0 < EE) (htt : 0 < tt)
    (eWf : Wf = 3 * EE * tt ^ 3 * hh ^ 2 / (2 * l ^ 4)) :
    l * deriv (fun l ↦ 3 * EE * tt ^ 3 * hh ^ 2 / (2 * l ^ 4)) l / Wf = -4 := by
  subst eWf
  have hder : HasDerivAt (fun l ↦ 3 * EE * tt ^ 3 * hh ^ 2 / (2 * l ^ 4)) _ l :=
    (hasDerivAt_const _ (3 * EE * tt ^ 3 * hh ^ 2)).fun_div (((hasDerivAt_id' _).fun_pow 4).const_mul 2) (by positivity)
  rw [hder.deriv]
  field_simp
  ring

end AdhesionEnergyOfAThinStrip
